import Mathlib

/-!
# First-Event Detection in Three Time Bins

A single-photon detector is armed at the start of each laser cycle and records only the first detectable event of that cycle. The observation window consists of three consecutive time bins. Detectable events form a Poisson process, with the same rate function in every cycle and independence between cycles.

The symbols l1, l2 and l3 are the mean numbers of detectable events per cycle in bins 1, 2 and 3, all positive. The probability that a cycle ends without a record is p0, and p1, p2 and p3 are the probabilities that the recorded event lies in bin 1, 2 or 3.
-/

open Real

namespace FirstEventDetectionInThreeTime

/-- The probabilities of no record and of a record in bin 1, 2 or 3 add up to 1. -/
theorem record_probabilities_sum_to_one (l1 l2 l3 p0 p1 p2 p3 : ℝ) (hl1 : 0 < l1) (hl2 : 0 < l2) (hl3 : 0 < l3)
    (ep0 : p0 = exp ((-l1) - l2 - l3)) (ep1 : p1 = 1 - exp (-l1))
    (ep2 : p2 = exp (-l1) * (1 - exp (-l2))) (ep3 : p3 = exp ((-l1) - l2) * (1 - exp (-l3))) :
    p0 + p1 + p2 + p3 = 1 := by
  subst ep3 ep2 ep1 ep0
  simp only [Real.exp_add, Real.exp_sub, Real.exp_neg]
  field_simp
  ring

/-- The Fisher information for l2 from one cycle, summed over the outcomes whose probabilities depend on l2, equals exp(−l1)/(exp(l2) − 1). -/
theorem fisher_information_second_bin_per_cycle (l1 l2 l3 p0 p2 p3 : ℝ) (hl1 : 0 < l1) (hl2 : 0 < l2) (hl3 : 0 < l3) (hne : p2 ≠ 0)
    (hne1 : p3 ≠ 0) (hne2 : exp l2 - 1 ≠ 0) (ep0 : p0 = exp ((-l1) - l2 - l3))
    (ep2 : p2 = exp (-l1) * (1 - exp (-l2))) (ep3 : p3 = exp ((-l1) - l2) * (1 - exp (-l3))) :
    (deriv (fun l2 ↦ exp ((-l1) - l2 - l3)) l2) ^ 2 / p0 + (deriv (fun l2 ↦ exp (-l1) * (1 - exp (-l2))) l2) ^ 2 / p2 + (deriv (fun l2 ↦ exp ((-l1) - l2) * (1 - exp (-l3))) l2) ^ 2 / p3 = exp (-l1) / (exp l2 - 1) := by
  subst ep3 ep2 ep0
  have hder1 : HasDerivAt (fun l2 ↦ exp ((-l1) - l2 - l3)) _ l2 :=
    (((hasDerivAt_id' _).const_sub (-l1)).sub_const l3).exp
  have hder2 : HasDerivAt (fun l2 ↦ exp (-l1) * (1 - exp (-l2))) _ l2 :=
    ((hasDerivAt_id' _).fun_neg.exp.const_sub 1).const_mul (exp (-l1))
  have hder3 : HasDerivAt (fun l2 ↦ exp ((-l1) - l2) * (1 - exp (-l3))) _ l2 :=
    ((hasDerivAt_id' _).const_sub (-l1)).exp.mul_const (1 - exp (-l3))
  rw [hder1.deriv, hder2.deriv, hder3.deriv]
  simp only [Real.exp_add, Real.exp_sub, Real.exp_neg]
  field_simp
  ring

end FirstEventDetectionInThreeTime
